import Mathlib

/-!
# Phase, dwell and self-interference times for a rectangular barrier

A particle of mass m and energy 0 < E < V₀ meets a rectangular barrier of height V₀ and width d. Here ep = E/V₀, g = d√(2mV₀)/ħ, and u = g√(1 − ep) is the opacity. Sx abbreviates sinh(2u)/(2u), and Dx abbreviates 4·ep·(1 − ep) + sinh²u.

Three times are expressed in units of ħ/V₀. The phase time fp is ħ times the energy derivative of the transmission phase, taken from front face to back face. The dwell time fd is the probability stored in the barrier divided by the incident flux. The self-interference delay fi is −(ħ/(2E)) Im r, with r the reflection amplitude at the front face. Their closed forms, obtained from the stationary scattering state, are taken as premises, and the denominators are assumed nonzero.
-/

open Real

namespace PhaseDwellAndSelfInterferenceTimes

/-- With the given closed forms for the rectangular barrier, the phase time equals the dwell time plus the self-interference delay. -/
theorem phase_time_eq_dwell_time_add_self_interference_delay (ep g u Dx Sx fd fi fp : ℝ) (hep : 0 < ep) (hg : 0 < g) (hne : 2 * u ≠ 0) (hne1 : Dx ≠ 0)
    (hne2 : √ep * Dx ≠ 0) (eu : u = g * √(1 - ep))
    (eDx : Dx = 4 * ep * (1 - ep) + (sinh u) ^ 2) (eSx : Sx = sinh (2 * u) / (2 * u))
    (efd : fd = g * √ep * (Sx + 1 - 2 * ep) / Dx) (efi : fi = g * (1 - ep) * Sx / (√ep * Dx))
    (efp : fp = g * (Sx + ep * (1 - 2 * ep)) / (√ep * Dx)) :
    fp = fd + fi := by
  subst efp efi efd eSx eDx eu
  field_simp
  rw [Real.sq_sqrt (by positivity)]
  ring

/-- With the given closed forms, the dwell time minus the self-interference delay, in units of ħ/V₀, equals g·(2·ep − 1)·(Sx − ep)/(√ep·Dx). -/
theorem dwell_time_sub_self_interference_delay_factorization (ep g u Dx Sx fd fi : ℝ) (hep : 0 < ep) (hg : 0 < g) (hne : 2 * u ≠ 0) (hne1 : Dx ≠ 0)
    (hne2 : √ep * Dx ≠ 0) (eu : u = g * √(1 - ep))
    (eDx : Dx = 4 * ep * (1 - ep) + (sinh u) ^ 2) (eSx : Sx = sinh (2 * u) / (2 * u))
    (efd : fd = g * √ep * (Sx + 1 - 2 * ep) / Dx) (efi : fi = g * (1 - ep) * Sx / (√ep * Dx)) :
    fd - fi = g * (2 * ep - 1) * (Sx - ep) / (√ep * Dx) := by
  subst efi efd eSx eDx eu
  field_simp
  rw [Real.sq_sqrt (by positivity)]
  ring

end PhaseDwellAndSelfInterferenceTimes
